import Mathlib

/-!
# The East model: energy barrier, path entropy and a single-spin average

The East model is a chain of spins s_i = 0 or 1 with energy J Σ s_i, J > 0. At temperature T (k_B = 1), a site is excited with probability cc = 1/(1 + exp(J/T)); bb denotes J/T, and log is the natural logarithm.

Under the hard constraint, a spin flips only if its left neighbour is excited. A domain of length l with 2^(n−1) < l ≤ 2^n has barrier nJ. At the equilibrium length ⌊1/cc⌋ and low temperature, n ≈ bb/ln 2. The logarithm of the relaxation time, in units of the attempt time, is taken to have leading terms n·bb − ½n² ln 2, the second being the path entropy.

The correction from unfacilitated flips involves P_i g, a function g of the spins minus its equilibrium average over s_i. With the other spins fixed, g0 and g1 are the values of g at s_i = 0 and 1.
-/

open Real

namespace TheEastModelEnergyBarrierPath

/-- With n replaced by its leading value bb/ln 2, the barrier divided by temperature, n·bb, equals bb²/ln 2, that is J²/(T² ln 2). -/
theorem barrier_over_temperature_at_equilibrium_length (bb : ℝ) (hbb : 0 < bb) (hne : log 2 ≠ 0) :
    bb / log 2 * bb = bb ^ 2 / log 2 := by
  ring

/-- With n = bb/ln 2, the barrier term n·bb minus the leading path entropy ½n² ln 2 equals bb²/(2 ln 2), that is J²/(2T² ln 2). -/
theorem path_entropy_halves_barrier_term (bb : ℝ) (hbb : 0 < bb) (hne : log 2 ≠ 0) (hne1 : 2 * log 2 ≠ 0) :
    bb / log 2 * bb - (bb / log 2) ^ 2 * log 2 / 2 = bb ^ 2 / (2 * log 2) := by
  field_simp
  ring

/-- The average of g·P_i g over the spin s_i, with weights 1 − cc and cc, equals cc(1 − cc)(g1 − g0)², where g1 − g0 is the change in g on exciting that spin. -/
theorem single_spin_average_eq_weighted_squared_flip_difference (cc g0 g1 : ℝ) (hcc : 0 < cc) :
    (1 - cc) * g0 * (g0 - ((1 - cc) * g0 + cc * g1)) + cc * g1 * (g1 - ((1 - cc) * g0 + cc * g1)) = cc * (1 - cc) * (g1 - g0) ^ 2 := by
  ring

end TheEastModelEnergyBarrierPath
